import Mathlib

/-!
# Identities between graph weights of the O(N) φ⁴ theory through two loops

The O(N)-symmetric φ⁴ theory, with interaction proportional to (φ²)²/4!, is renormalised by minimal subtraction in d = 4 − ε dimensions. Each Feynman graph has a weight combining its symmetry factor, O(N) tensor contraction, channels and orientations, without the signs from the vertices.

Here n is the number N of field components, treated as a positive real number. In the four-point function, AA = (n + 8)/6 is the weight of the one-loop bubble, DD = (n² + 6n + 20)/36 that of the chain of two bubbles, and KK = (5n + 22)/9 that of the two-loop cone. MM = (n + 2)/6 is the bubble's weight in the two-point function with one φ²/2 insertion; the sunset has weight MM/3. These values are taken as hypotheses. The theorems are algebraic identities used to find the coupling renormalisation constant Z_u at second order in the renormalised coupling u.
-/

open Real

namespace IdentitiesBetweenGraphWeightsOfThe

/-- In the four-point function, the weight of the chain plus half the weight of the cone equals the square of the weight of the one-loop bubble. -/
theorem chain_plus_half_cone_weight_eq_bubble_weight_sq (n AA DD KK : ℝ) (hn : 0 < n) (eAA : AA = (n + 8) / 6)
    (eDD : DD = (n ^ 2 + 6 * n + 20) / 36) (eKK : KK = (5 * n + 22) / 9) :
    DD + KK / 2 = AA ^ 2 := by
  subst eKK eDD eAA
  ring

/-- A quarter of the four-point cone weight minus a twelfth of the weight of the bubble with a φ²/2 insertion equals (3n + 14)/24. -/
theorem quarter_cone_minus_twelfth_insertion_bubble_weight_eq (n KK MM : ℝ) (hn : 0 < n) (eKK : KK = (5 * n + 22) / 9) (eMM : MM = (n + 2) / 6) :
    KK / 4 - MM / 12 = (3 * n + 14) / 24 := by
  subst eMM eKK
  ring

end IdentitiesBetweenGraphWeightsOfThe
